import Mathlib

/-!
# First-order P3M force error for correlated source charges

In the particle–particle particle–mesh (P3M) method, each mesh wavevector k has aliases kₘ = k + 2πm/h (h mesh spacing, m an integer vector). The sources are statistically homogeneous with charge structure factor S; the target is uniformly distributed and independent of them. The mesh potential φ = 4π exp(−k²/4α²)/k² (α the Ewald parameter) is neglected at aliases m ≠ 0. With U the charge-assignment transform, the alias weights are uₘ = U(kₘ)²/U(k)².

S0 is S(k), ep is Σ uₘ and sg is Σ uₘS(kₘ), summed over m ≠ 0; all three are positive. The variable lam scales these weights, so derivatives at lam = 0 give first-order terms.

The Hockney–Eastwood influence function is G_opt = φ/[U(k)²(1 + ep)²]; the one minimising the error for correlated sources is G_S = φ·S0/[U(k)²(1 + ep)(S0 + sg)]. With G_opt, wavevector k contributes to the mean-square force error proportionally to k²φ²[S0 − 2·S0/(1 + ep)² + (S0 + sg)/(1 + ep)³].
-/

open Real

namespace FirstOrderPMForceError

/-- With ep and sg scaled by lam, the factor multiplying k²φ² in the mean-square force error has derivative S0·ep + sg with respect to lam at lam = 0. This is its first-order term in the alias weights. -/
theorem force_error_term_first_order_in_alias_weights (S0 ep sg : ℝ) (hS0 : 0 < S0) (hep : 0 < ep) (hsg : 0 < sg) (hne : (1 + 0 * ep) ^ 2 ≠ 0)
    (hne1 : (1 + 0 * ep) ^ 3 ≠ 0) :
    deriv (fun lam ↦ S0 - 2 * S0 / (1 + lam * ep) ^ 2 + (S0 + lam * sg) / (1 + lam * ep) ^ 3) 0 = S0 * ep + sg := by
  have hder : HasDerivAt (fun lam ↦ S0 - 2 * S0 / (1 + lam * ep) ^ 2 + (S0 + lam * sg) / (1 + lam * ep) ^ 3) _ 0 :=
    (((hasDerivAt_const _ (2 * S0)).fun_div ((((hasDerivAt_id' _).mul_const ep).const_add 1).fun_pow 2) (by positivity)).const_sub S0).fun_add ((((hasDerivAt_id' _).mul_const sg).const_add S0).fun_div ((((hasDerivAt_id' _).mul_const ep).const_add 1).fun_pow 3) (by positivity))
  rw [hder.deriv]
  ring

/-- With ep and sg scaled by lam, the difference G_opt − G_S, in units of φ/U(k)², has derivative sg/S0 − ep with respect to lam at lam = 0. This is its first-order term in the alias weights. -/
theorem influence_function_difference_first_order_in_alias_weights (S0 ep sg : ℝ) (hS0 : 0 < S0) (hep : 0 < ep) (hsg : 0 < sg) (hne : (1 + 0 * ep) ^ 2 ≠ 0)
    (hne1 : (1 + 0 * ep) * (S0 + 0 * sg) ≠ 0) :
    deriv (fun lam ↦ 1 / (1 + lam * ep) ^ 2 - S0 / ((1 + lam * ep) * (S0 + lam * sg))) 0 = sg / S0 - ep := by
  have hder : HasDerivAt (fun lam ↦ 1 / (1 + lam * ep) ^ 2 - S0 / ((1 + lam * ep) * (S0 + lam * sg))) _ 0 :=
    ((hasDerivAt_const _ 1).fun_div ((((hasDerivAt_id' _).mul_const ep).const_add 1).fun_pow 2) (by positivity)).fun_sub ((hasDerivAt_const _ S0).fun_div ((((hasDerivAt_id' _).mul_const ep).const_add 1).fun_mul (((hasDerivAt_id' _).mul_const sg).const_add S0)) (by positivity))
  rw [hder.deriv]
  field_simp
  ring

end FirstOrderPMForceError
